import Mathlib

/-!
# Gas balance and fold passage in reactive sputtering with nitrogen

A model describes a metal target sputtered in nitrogen of partial pressure p. Its metallic surface fraction u obeys du/dt = k(1−u) − a·p·u. The sputtered film, with bare fraction b, captures the nitrogen flow C·p·b; pumping removes S·p. M is the flow that would nitride all metal from a fully metallic target. Film and pressure adjust instantly, and the target's own uptake is left out of the gas balance.

The symbols are A1 = M·u, A2 = C·p, P = a·p/k, sg = S·k/(a·M) and kp = C·k/(a·M). The supplied flow divided by M is q = sg·P + kp·P·u/(u+kp·P).

With τ = k·t and du/dτ = f(u,q), the leading terms near a fold (u_f,q_f), where two steady states merge, give dx/dτ = m+x². There x = ½f_uu·(u−u_f) and m = ½f_uu·f_q·(q−q_f), with the derivatives of f taken at the fold.
-/

open Real

namespace GasBalanceAndFoldPassageIn

/-- The bare fraction b = A1/(A1 + A2) of the film satisfies the steady balance A1·(1 − b) = A2·b between the creation of bare sites and their filling by nitrogen. -/
theorem bare_film_fraction_satisfies_steady_balance (A1 A2 : ℝ) (hA1 : 0 < A1) (hA2 : 0 < A2) :
    A1 * (1 - A1 / (A1 + A2)) = A2 * A1 / (A1 + A2) := by
  field_simp
  ring

/-- The derivative of the dimensionless supplied flow q with respect to the dimensionless pressure P, at fixed metallic fraction u, is sg + kp·u²/(u + kp·P)². -/
theorem deriv_of_flow_wrt_pressure (u P sg kp : ℝ) (hu : 0 < u) (hP : 0 < P) (hsg : 0 < sg) (hkp : 0 < kp) :
    deriv (fun P ↦ sg * P + kp * P * u / (u + kp * P)) P = sg + kp * u ^ 2 / (u + kp * P) ^ 2 := by
  have hder : HasDerivAt (fun P ↦ sg * P + kp * P * u / (u + kp * P)) _ P :=
    ((hasDerivAt_id' _).const_mul sg).fun_add ((((hasDerivAt_id' _).const_mul kp).mul_const u).fun_div (((hasDerivAt_id' _).const_mul kp).const_add u) (by positivity))
  rw [hder.deriv]
  ring

/-- Inserting the steady-state pressure P = (1 − u)/u into the gas balance gives the dimensionless flow that sustains the metallic fraction u. -/
theorem steady_flow_in_terms_of_metallic_fraction (u sg kp : ℝ) (hu : 0 < u) (hsg : 0 < sg) (hkp : 0 < kp)
    (hne : u + kp * ((1 - u) / u) ≠ 0) (hne1 : u ^ 2 + kp * (1 - u) ≠ 0) :
    sg * ((1 - u) / u) + kp * ((1 - u) / u) * u / (u + kp * ((1 - u) / u)) = sg * (1 - u) / u + kp * u * (1 - u) / (u ^ 2 + kp * (1 - u)) := by
  field_simp

/-- Inserting the steady-state metallic fraction u = 1/(1 + P) into the gas balance gives the steady dimensionless flow as a function of P alone. -/
theorem steady_flow_in_terms_of_pressure (P sg kp : ℝ) (hP : 0 < P) (hsg : 0 < sg) (hkp : 0 < kp) :
    sg * P + kp * P * (1 / (1 + P)) / (1 / (1 + P) + kp * P) = sg * P + kp * P / (1 + kp * P + kp * P ^ 2) := by
  field_simp
  ring

/-- Along the curve of steady states, the derivative of the dimensionless flow with respect to P is sg + kp·(1 − kp·P²)/(1 + kp·P + kp·P²)². -/
theorem deriv_of_steady_flow_wrt_pressure (P sg kp : ℝ) (hP : 0 < P) (hsg : 0 < sg) (hkp : 0 < kp) :
    deriv (fun P ↦ sg * P + kp * P / (1 + kp * P + kp * P ^ 2)) P = sg + kp * (1 - kp * P ^ 2) / (1 + kp * P + kp * P ^ 2) ^ 2 := by
  have hder : HasDerivAt (fun P ↦ sg * P + kp * P / (1 + kp * P + kp * P ^ 2)) _ P :=
    ((hasDerivAt_id' _).const_mul sg).fun_add (((hasDerivAt_id' _).const_mul kp).fun_div ((((hasDerivAt_id' _).const_mul kp).const_add 1).fun_add (((hasDerivAt_id' _).fun_pow 2).const_mul kp)) (by positivity))
  rw [hder.deriv]
  ring

/-- The slope of the steady flow with respect to P, multiplied by (1 + kp·P + kp·P²)², expands into a quartic polynomial in P with the coefficients shown. -/
theorem steady_flow_slope_numerator_eq_quartic (P sg kp : ℝ) (hP : 0 < P) (hsg : 0 < sg) (hkp : 0 < kp) :
    sg * (1 + kp * P + kp * P ^ 2) ^ 2 + kp * (1 - kp * P ^ 2) = sg * kp ^ 2 * P ^ 4 + 2 * sg * kp ^ 2 * P ^ 3 + (sg * (kp ^ 2 + 2 * kp) - kp ^ 2) * P ^ 2 + 2 * sg * kp * P + sg + kp := by
  ring

/-- For m > 0, the function arctan(x/√m)/√m has the derivative 1/(m + x²) with respect to x, which is the dimensionless time per unit of x near the fold. -/
theorem deriv_of_fold_passage_time_function (m x : ℝ) (hm : 0 < m) (hne : m + x ^ 2 ≠ 0) :
    deriv (fun x ↦ arctan (x / √m) / √m) x = 1 / (m + x ^ 2) := by
  have hder : HasDerivAt (fun x ↦ arctan (x / √m) / √m) _ x :=
    ((hasDerivAt_id' _).div_const (√m)).arctan.div_const (√m)
  rw [hder.deriv]
  grind

end GasBalanceAndFoldPassageIn
